import Mathlib

/-!
# Fluorine atom losses and tungsten etch rate in a nickel-lined chamber

Fluorine atoms of uniform density etch tungsten in a nickel-lined chamber of volume Vs. A source supplies Gs atoms per unit time. The pump removes a gas volume Sp per unit time, and all other losses occur at the surfaces. Nickel has fixed area AN and loss probability gN per impact; tungsten has exposed area A and loss probability gW. Both probabilities are small, so the loss per unit area and time is taken as probability × density × vb/4, with vb the mean atomic speed. Ks is the total loss rate divided by the density, n0 the density at time zero and nt that at time t. The steady etch rate (depth per unit time) is kr times the density. For a single surface, g is the loss probability before the small-loss approximation. The line of inverse etch rate against A has slope-to-intercept ratio b.
-/

open Real

namespace FluorineAtomLossesAndTungstenEtch

/-- Let g/(1 − g/2) be the first-order value of a surface's loss probability. Dividing this value by one plus half of itself gives back the loss probability g. -/
theorem loss_probability_recovered_from_first_order_value (g : ℝ) (hg : 0 < g) (hne : 1 + g / (1 - g / 2) / 2 ≠ 0) (hne1 : 1 - g / 2 ≠ 0) :
    g / (1 - g / 2) / (1 + g / (1 - g / 2) / 2) = g := by
  grind

/-- For the exponential approach of the density to Gs/Ks, the chamber volume times the time derivative of the density equals the supply Gs minus the loss Ks · nt. -/
theorem transient_density_satisfies_atom_balance (t n0 Gs Ks Vs nt : ℝ) (ht : 0 < t) (hn0 : 0 < n0) (hGs : 0 < Gs) (hKs : 0 < Ks)
    (hVs : 0 < Vs) (ent : nt = Gs / Ks + (n0 - Gs / Ks) * exp ((-Ks) * t / Vs)) :
    Vs * deriv (fun t ↦ Gs / Ks + (n0 - Gs / Ks) * exp ((-Ks) * t / Vs)) t = Gs - Ks * nt := by
  subst ent
  have hder : HasDerivAt (fun t ↦ Gs / Ks + (n0 - Gs / Ks) * exp ((-Ks) * t / Vs)) _ t :=
    ((((hasDerivAt_id' _).const_mul (-Ks)).div_const Vs).exp.const_mul (n0 - Gs / Ks)).const_add (Gs / Ks)
  rw [hder.deriv]
  field_simp
  ring

/-- At time zero, the expression for the transient density equals n0. -/
theorem transient_density_starts_at_initial_value (n0 Gs Ks Vs : ℝ) (hn0 : 0 < n0) (hGs : 0 < Gs) (hKs : 0 < Ks) (hVs : 0 < Vs) :
    Gs / Ks + (n0 - Gs / Ks) * exp ((-Ks) * 0 / Vs) = n0 := by
  norm_num

/-- The derivative of the inverse steady etch rate with respect to the tungsten area is vb · gW/(4 · kr · Gs), which does not depend on that area. -/
theorem slope_of_inverse_etch_rate_against_tungsten_area (Gs kr Sp vb AN A gN gW : ℝ) (hGs : 0 < Gs) (hkr : 0 < kr) (hSp : 0 < Sp) (hvb : 0 < vb)
    (hAN : 0 < AN) (hA : 0 < A) (hgN : 0 < gN) (hgW : 0 < gW) :
    deriv (fun A ↦ 1 / (kr * (Gs / (Sp + vb * (gN * AN + gW * A) / 4)))) A = vb * gW / (4 * kr * Gs) := by
  have hder : HasDerivAt (fun A ↦ 1 / (kr * (Gs / (Sp + vb * (gN * AN + gW * A) / 4)))) _ A :=
    (hasDerivAt_const _ 1).fun_div (((hasDerivAt_const _ Gs).fun_div ((((((hasDerivAt_id' _).const_mul gW).const_add (gN * AN)).const_mul vb).div_const 4).const_add Sp) (by positivity)).const_mul kr) (by positivity)
  rw [hder.deriv]
  field_simp
  ring

/-- The slope of the inverse etch rate against tungsten area, divided by its value at zero tungsten area, equals the tungsten loss coefficient per unit area, vb · gW/4, divided by the combined loss coefficient of pump and nickel. -/
theorem slope_to_intercept_ratio_of_inverse_etch_rate (Gs kr Sp vb AN A gN gW : ℝ) (hGs : 0 < Gs) (hkr : 0 < kr) (hSp : 0 < Sp) (hvb : 0 < vb)
    (hAN : 0 < AN) (hA : 0 < A) (hgN : 0 < gN) (hgW : 0 < gW)
    (hne : 1 / (kr * (Gs / (Sp + vb * (gN * AN + gW * 0) / 4))) ≠ 0)
    (hne1 : kr * (Gs / (Sp + vb * (gN * AN + gW * 0) / 4)) ≠ 0)
    (hne2 : Sp + vb * (gN * AN + gW * 0) / 4 ≠ 0) :
    deriv (fun A ↦ 1 / (kr * (Gs / (Sp + vb * (gN * AN + gW * A) / 4)))) A / (1 / (kr * (Gs / (Sp + vb * (gN * AN + gW * 0) / 4)))) = vb * gW / (4 * (Sp + vb * gN * AN / 4)) := by
  have hder : HasDerivAt (fun A ↦ 1 / (kr * (Gs / (Sp + vb * (gN * AN + gW * A) / 4)))) _ A :=
    (hasDerivAt_const _ 1).fun_div (((hasDerivAt_const _ Gs).fun_div ((((((hasDerivAt_id' _).const_mul gW).const_add (gN * AN)).const_mul vb).div_const 4).const_add Sp) (by positivity)).const_mul kr) (by positivity)
  rw [hder.deriv]
  field_simp
  ring

/-- The etch rate times the tungsten area, divided by the etch rate extrapolated to zero area, is A/(1 + b · A). Its derivative with respect to A is 1/(1 + b · A)². -/
theorem derivative_of_scaled_total_etch_rate (b A : ℝ) (hb : 0 < b) (hA : 0 < A) :
    deriv (fun A ↦ A / (1 + b * A)) A = 1 / (1 + b * A) ^ 2 := by
  have hder : HasDerivAt (fun A ↦ A / (1 + b * A)) _ A :=
    (hasDerivAt_id' _).fun_div (((hasDerivAt_id' _).const_mul b).const_add 1) (by positivity)
  rw [hder.deriv]
  ring

end FluorineAtomLossesAndTungstenEtch
